import Mathlib

/-!
# Terminal effect in electroplating on a resistive seed layer

A metal film is electroplated on an insulating disc of radius Rs, contacted at its rim. The film is a thin ohmic sheet of conductivity sg. The electrolyte potential is uniform, the current density is proportional to the driving voltage with interfacial area resistance rh, and growth follows Faraday's law. The ohmic drop along the film favours deposition at the rim.

The film starts as a uniform seed of thickness a; m is its area-mean thickness. At distance r from the axis, s = r²/Rs² (0 at the centre, 1 at the edge). The symbol l is the length Rs²/(4·sg·rh). For l/a ≪ 1, the thickness and the normalised current density (current density over its area mean) are expanded in powers of l. The theorems take these expansions as given. To first order, the edge-minus-centre thickness difference is l·log(m/a), with log the natural logarithm.
-/

open Real

namespace TerminalEffectInElectroplatingOnA

/-- The lateral resistance 1/(4π·sg·m) of a uniform film, divided by the interface resistance rh/(π·Rs²) of the whole disc, equals Rs²/(4·sg·rh·m). -/
theorem lateral_to_interface_resistance_ratio (m Rs sg rh : ℝ) (hm : 0 < m) (hRs : 0 < Rs) (hsg : 0 < sg) (hrh : 0 < rh) :
    1 / (4 * π * sg * m) / (rh / (π * Rs ^ 2)) = Rs ^ 2 / (4 * sg * rh * m) := by
  field_simp

/-- When the mean thickness equals the seed thickness a, the expression for the thickness through second order in l equals a at every position s > 0. -/
theorem second_order_thickness_starts_at_seed_thickness (s a l : ℝ) (hs : 0 < s) (ha : 0 < a) (hl : 0 < l) :
    a + l * ((s - 1 / 2) * log (a / a)) + l ^ 2 * ((s ^ 2 / 4 - s / 2 + 1 / 6) * (1 / a - 1 / a) - (s ^ 2 / 2 - s / 2 + 1 / 12) * (1 / a - (1 + log (a / a)) / a)) = a := by
  norm_num

/-- The expression for the normalised current density through second order in l, taken at the edge (s = 1) minus at the centre (s = 0), equals l/m − (l/m)²/4. -/
theorem second_order_edge_minus_centre_current_difference (m a l : ℝ) (hm : 0 < m) (ha : 0 < a) (hl : 0 < l) :
    1 + l * ((1 - 1 / 2) / m) + l ^ 2 * ((1 ^ 2 / 4 - 1 / 2 + 1 / 6 - log (m / a) * (1 ^ 2 / 2 - 1 / 2 + 1 / 12)) / m ^ 2) - (1 + l * ((0 - 1 / 2) / m) + l ^ 2 * ((0 ^ 2 / 4 - 0 / 2 + 1 / 6 - log (m / a) * (0 ^ 2 / 2 - 0 / 2 + 1 / 12)) / m ^ 2)) = l / m - (l / m) ^ 2 / 4 := by
  ring

/-- The first-order edge-minus-centre thickness difference relative to the mean thickness, l·log(m/a)/m, has the derivative l·(1 − log(m/a))/m² with respect to the mean thickness m. -/
theorem first_order_relative_nonuniformity_derivative (m a l : ℝ) (hm : 0 < m) (ha : 0 < a) (hl : 0 < l) :
    deriv (fun m ↦ l * log (m / a) / m) m = l * (1 - log (m / a)) / m ^ 2 := by
  have hder : HasDerivAt (fun m ↦ l * log (m / a) / m) _ m :=
    ((((hasDerivAt_id' _).div_const a).log (by positivity)).const_mul l).fun_div (hasDerivAt_id' _) (by positivity)
  rw [hder.deriv]
  field_simp

end TerminalEffectInElectroplatingOnA
